import Mathlib

/-!
# Noise penalty of a lossy cable before a cryogenic amplifier

A sensor's signal passes through a lossy cable to amplifiers. All parts are matched, and noise is referred to the cable's input.

Thermal noise at frequency f and temperature T, without the zero-point term, has the noise temperature T(y coth y − y). Here y = hf/(2kT), with h the Planck constant and k the Boltzmann constant. The function y cosh y − sinh y serves to bound the error of the Rayleigh-Jeans approximation, which replaces this noise temperature by T and is assumed for the cable.

The loss ratio q is the power entering the cable divided by the power leaving it. Tc is the cable's temperature (an attenuation-weighted mean if nonuniform), Ts the source's noise temperature, and Ta the noise temperature of the amplifiers alone. The system noise temperature is taken as Ts + (q − 1)Tc + q·Ta with cable loss and Ts + Ta without.
-/

open Real

namespace NoisePenaltyOfALossyCable

/-- For y > 0, the derivative of y cosh y − sinh y with respect to y is y sinh y. -/
theorem deriv_y_cosh_sub_sinh_eq_y_sinh (y : ℝ) (hy : 0 < y) :
    deriv (fun y ↦ y * cosh y - sinh y) y = y * sinh y := by
  have hder : HasDerivAt (fun y ↦ y * cosh y - sinh y) _ y :=
    ((hasDerivAt_id' _).fun_mul (hasDerivAt_id' _).cosh).fun_sub (hasDerivAt_id' _).sinh
  rw [hder.deriv]
  ring

/-- For a positive loss ratio and positive temperatures, the system noise temperature with cable loss divided by that without it equals the loss ratio q plus (q − 1)(Tc − Ts)/(Ts + Ta). -/
theorem noise_penalty_eq_loss_ratio_add_temperature_term (q Ta Tc Ts : ℝ) (hq : 0 < q) (hTa : 0 < Ta) (hTc : 0 < Tc) (hTs : 0 < Ts) :
    (Ts + (q - 1) * Tc + q * Ta) / (Ts + Ta) = q + (q - 1) * (Tc - Ts) / (Ts + Ta) := by
  field_simp
  ring

end NoisePenaltyOfALossyCable
